import Mathlib

/-!
# Algebraic steps for the mode-coupling kernel of a liquid and its triad and shell models

A monatomic liquid has Ns atoms, number density ns and thermal speed vs = √(k_BT/M). Its density correlator φ obeys φ″ + νφ′ + Ω²φ + Ω²∫₀ᵗm(t−u)φ′(u)du = 0, with φ(0)=1, φ′(0)=0. Here nus is the friction ν, om2 = Ω² = qs²vs²/Sq, and mh is the Laplace transform of the kernel m at s. Mode coupling assumes projection on density-mode pairs with wavevectors k+p=q, factorisation and the convolution approximation. Sq, Sk, Sp are structure factors, qs=|q|, qk=q·k, qp=q·p, and Bs = qk c_k + qp c_p, with direct correlation functions c_k=(1−1/Sk)/ns, c_p=(1−1/Sp)/ns.

In the partial fractions, x is a value of φ and mu is the coupling λ of the triad model m=λφ². In the shell derivative, x=|k|/q₀ for a shell of modes centred on wavenumber q₀, and mu is the long-time kernel at q₀.
-/

open Real

namespace AlgebraicStepsForTheModeCoupling

/-- For positive s, nus, om2 and mh, put A = s + nus + om2·mh. Then Φ = A/(sA + om2) satisfies the Laplace-transformed equation of motion of the correlator, A(1 − sΦ) = om2·Φ. -/
theorem correlator_transform_solves_transformed_memory_equation (s nus om2 mh : ℝ) (hs : 0 < s) (hnus : 0 < nus) (hom2 : 0 < om2) (hmh : 0 < mh) :
    (s + nus + om2 * mh) * (1 - s * (s + nus + om2 * mh) / (s * (s + nus + om2 * mh) + om2)) = om2 * (s + nus + om2 * mh) / (s * (s + nus + om2 * mh) + om2) := by
  field_simp
  ring

/-- The expression (qk + qp) Sk Sp − qk Sp − qp Sk, which is the overlap of a mode pair with the fluctuating force divided by Ns vs², equals ns Sk Sp (qk c_k + qp c_p) for positive Sk, Sp and ns. -/
theorem pair_overlap_in_terms_of_direct_correlations (Sk Sp ns qk qp : ℝ) (hSk : 0 < Sk) (hSp : 0 < Sp) (hns : 0 < ns) :
    (qk + qp) * Sk * Sp - qk * Sp - qp * Sk = ns * Sk * Sp * (qk * (1 - 1 / Sk) / ns + qp * (1 - 1 / Sp) / ns) := by
  field_simp
  ring

/-- The squared overlap (Ns vs² ns Sk Sp Bs)², divided by the squared norm Ns² Sk Sp of a pair of distinct modes, by Ns qs² vs² and by Ω², equals (ns²/Ns) Sq Sk Sp Bs²/qs⁴. All quantities, including Bs, are taken positive. -/
theorem kernel_coefficient_of_one_mode_pair (Sq Sk Sp ns Ns vs qs Bs : ℝ) (hSq : 0 < Sq) (hSk : 0 < Sk) (hSp : 0 < Sp) (hns : 0 < ns)
    (hNs : 0 < Ns) (hvs : 0 < vs) (hqs : 0 < qs) (hBs : 0 < Bs) :
    (Ns * vs ^ 2 * ns * Sk * Sp * Bs) ^ 2 / (Ns ^ 2 * Sk * Sp) / (Ns * qs ^ 2 * vs ^ 2) / (qs ^ 2 * vs ^ 2 / Sq) = ns ^ 2 / Ns * Sq * Sk * Sp * Bs ^ 2 / qs ^ 4 := by
  field_simp

/-- With D(x) = 1 − mu·x(1 − x), the integrand of the triad model's decay-time bound splits as 1/(xD) = 1/x − (dD/dx)/(2D) + mu/(2D), for positive x and mu and D ≠ 0. -/
theorem triad_decay_time_integrand_partial_fractions (x mu : ℝ) (hx : 0 < x) (hmu : 0 < mu) (hne : x * (1 - mu * x * (1 - x)) ≠ 0)
    (hne1 : 2 * (1 - mu * x * (1 - x)) ≠ 0) :
    1 / (x * (1 - mu * x * (1 - x))) = 1 / x - deriv (fun x ↦ 1 - mu * x * (1 - x)) x / (2 * (1 - mu * x * (1 - x))) + mu / (2 * (1 - mu * x * (1 - x))) := by
  have hder : HasDerivAt (fun x ↦ 1 - mu * x * (1 - x)) _ x :=
    (((hasDerivAt_id' _).const_mul mu).fun_mul ((hasDerivAt_id' _).const_sub 1)).const_sub 1
  rw [hder.deriv]
  grind

/-- For positive x and mu, the shell model's integrand x√mu/(x + mu) has derivative x(x − mu)/(2√mu (x + mu)²) with respect to mu. -/
theorem shell_integrand_derivative_in_long_time_kernel (x mu : ℝ) (hx : 0 < x) (hmu : 0 < mu) :
    deriv (fun mu ↦ x * √mu / (x + mu)) mu = x * (x - mu) / (2 * √mu * (x + mu) ^ 2) := by
  have hder : HasDerivAt (fun mu ↦ x * √mu / (x + mu)) _ mu :=
    (((hasDerivAt_id' _).sqrt (by positivity)).const_mul x).fun_div ((hasDerivAt_id' _).const_add x) (by positivity)
  rw [hder.deriv]
  field_simp
  rw [Real.sq_sqrt (by positivity)]
  ring

end AlgebraicStepsForTheModeCoupling
